import Mathlib

/-!
# Drift speed and gain from the current of a low-gain avalanche sensor

A particle track crosses a fully depleted silicon sensor of thickness D1 between wide, parallel electrodes, normal to its faces. It creates nn electron–hole pairs per unit length, uniformly and at one instant. Electrons and holes drift in opposite directions at the same constant speed w. Each electron reaching a gain layer of zero thickness at one electrode becomes g electrons at once; holes start no multiplication. Trapping, recombination and diffusion are left out.

The holes released in the gain layer induce the gain current, which rises linearly in time with slope Sf to the peak Pf and then falls. Qf is the charge delivered by a twin sensor without gain layer but with the same D1, w and nn. Currents and charges are positive magnitudes, and ee is the elementary charge.
-/

open Real

namespace DriftSpeedAndGainFromThe

/-- The sensor thickness times the slope of the gain current's rise, divided by the peak of that current, equals the drift speed of the carriers. -/
theorem drift_speed_from_thickness_slope_and_peak (w D1 nn g ee Pf Sf : ℝ) (hw : 0 < w) (hD1 : 0 < D1) (hnn : 0 < nn) (hg : 0 < g)
    (hee : 0 < ee) (hne : Pf ≠ 0) (ePf : Pf = ee * (g - 1) * nn * w)
    (eSf : Sf = ee * (g - 1) * nn * w ^ 2 / D1) :
    D1 * Sf / Pf = w := by
  subst eSf ePf
  grind

/-- The gain equals one plus the squared peak of the gain current divided by the product of the slope of its rise and the charge of the twin sensor without gain. -/
theorem gain_from_peak_slope_and_twin_charge (w D1 nn g ee Pf Qf Sf : ℝ) (hw : 0 < w) (hD1 : 0 < D1) (hnn : 0 < nn) (hg : 0 < g)
    (hee : 0 < ee) (hne : Sf * Qf ≠ 0) (ePf : Pf = ee * (g - 1) * nn * w)
    (eQf : Qf = ee * nn * D1) (eSf : Sf = ee * (g - 1) * nn * w ^ 2 / D1) :
    1 + Pf ^ 2 / (Sf * Qf) = g := by
  subst eSf eQf ePf
  field_simp
  ring

end DriftSpeedAndGainFromThe
